import Mathlib

/-!
# Angular factor and mean energy of thermal desorption for two sticking models

A flat surface at temperature T is in equilibrium with a classical ideal gas; k is Boltzmann's constant. By microscopic reversibility, the desorbing flux is the equilibrium flux weighted by the sticking probability S. Here S depends only on the normal energy E⊥ = E cos²θ, where E is the translational energy and θ the angle from the surface normal.

For a step barrier (S = 1 above E⊥ = E₀, otherwise 0), the desorbing flux per solid angle divided by cos θ is proportional to (1 + u)·exp(−u), with u = E₀/(kT cos²θ).

For non-activated sticking, S = sp + sq·exp(−E⊥/Eₛ), with positive constants sp, sq and Eₛ, and g = kT/Eₛ. The mean sticking probability is sp + sq/(1 + g). In units of kT, desorbing molecules have mean parallel energy 1 and mean normal energy (sp + sq/(1 + g)²)/(sp + sq/(1 + g)). These flux integrals are taken as given.
-/

open Real

namespace AngularFactorAndMeanEnergyOf

/-- For u > 0, the step barrier's angular factor (1 + u)·exp(−u) has the derivative −u·exp(−u) with respect to u. -/
theorem step_barrier_angular_factor_deriv (u : ℝ) (hu : 0 < u) :
    deriv (fun u ↦ (1 + u) * exp (-u)) u = (-u) * exp (-u) := by
  have hder : HasDerivAt (fun u ↦ (1 + u) * exp (-u)) _ u :=
    ((hasDerivAt_id' _).const_add 1).fun_mul (hasDerivAt_id' _).fun_neg.exp
  rw [hder.deriv]
  ring

/-- For positive g, sp and sq, the expressions for the mean parallel and normal desorption energies of the non-activated model, in units of kT, add up to 2 − sq·g/((1 + g)²·⟨S⟩), where ⟨S⟩ = sp + sq/(1 + g) is the mean sticking probability. -/
theorem nonactivated_mean_energy_eq_two_sub_deficit (g sp sq : ℝ) (hg : 0 < g) (hsp : 0 < sp) (hsq : 0 < sq) :
    1 + (sp + sq / (1 + g) ^ 2) / (sp + sq / (1 + g)) = 2 - sq * g / ((1 + g) ^ 2 * (sp + sq / (1 + g))) := by
  field_simp
  ring

end AngularFactorAndMeanEnergyOf
